import Mathlib

/-!
# Feibelman d-parameter of a jellium surface: force balance, plasmon pole and reflection

A jellium metal, whose electrons spill beyond the positive background, lies under an oxide of permittivity εₒₓ and responds linearly to a quasi-static field. Friction is omitted and all variables are real. The metal's permittivity relative to the oxide (ep, es) is ε = 1 − Ω²/ω², where Om is the plasma frequency Ω and w2 is the squared frequency ω². A normal field E₀ outside induces the charge per area σ (sgs); aa is ε₀εₒₓE₀, and L is the thickness of a metal slab. The Feibelman parameter d (dd, ds) is the centroid of the induced charge, measured outward from the background edge; dp is d₊, the electron tail's contribution to d. At wave number q along the surface, the reflection coefficient is taken as rₚ = (ε − 1)(1 + qd)/[ε + 1 − (ε − 1)qd]; r0s is r₀ = (ε − 1)/(ε + 1).
-/

open Real

namespace FeibelmanDParameterOfAJellium

/-- With ε = 1 − Ω²/ω² and ω² ≠ Ω², the induced surface charge σ = ε₀εₒₓE₀(ε − 1)/ε equals ε₀εₒₓE₀Ω²/(Ω² − ω²). -/
theorem induced_surface_charge_in_terms_of_frequency (aa Om w2 es sgs : ℝ) (haa : 0 < aa) (hOm : 0 < Om) (hw2 : 0 < w2) (hne : es ≠ 0)
    (hne1 : Om ^ 2 - w2 ≠ 0) (ees : es = 1 - Om ^ 2 / w2) (esgs : sgs = aa * (es - 1) / es) :
    sgs = aa * Om ^ 2 / (Om ^ 2 - w2) := by
  subst esgs ees
  grind

/-- The centroid d = Ω²d₊/(Ω² − ω²) and the charge σ = ε₀εₒₓE₀(ε − 1)/ε satisfy the slab's force balance (Ω² − ω²)σ(L + 2d) = Ω²Lε₀εₒₓE₀ + 2Ω²σd₊ for every thickness L > 0. -/
theorem centroid_satisfies_slab_force_balance (aa L Om w2 dp ds es sgs : ℝ) (haa : 0 < aa) (hL : 0 < L) (hOm : 0 < Om) (hw2 : 0 < w2)
    (hdp : 0 < dp) (hne : Om ^ 2 - w2 ≠ 0) (hne1 : es ≠ 0)
    (eds : ds = Om ^ 2 * dp / (Om ^ 2 - w2)) (ees : es = 1 - Om ^ 2 / w2)
    (esgs : sgs = aa * (es - 1) / es) :
    (Om ^ 2 - w2) * sgs * (L + 2 * ds) = Om ^ 2 * L * aa + 2 * Om ^ 2 * sgs * dp := by
  subst esgs ees eds
  grind

/-- For positive q and d with qd ≠ 1, the permittivity ε = 1 − 2/(1 − qd), which is its value at ω² = (Ω²/2)(1 − qd), satisfies the pole condition ε + 1 = (ε − 1)qd of the reflection coefficient. -/
theorem shifted_plasmon_permittivity_satisfies_pole_condition (q dd : ℝ) (hq : 0 < q) (hdd : 0 < dd) (hne : 1 - q * dd ≠ 0) :
    1 - 2 / (1 - q * dd) + 1 = (1 - 2 / (1 - q * dd) - 1) * q * dd := by
  field_simp
  ring

/-- At the surface plasmon frequency, ω² = Ω²/2, the centroid Ω²d₊/(Ω² − ω²) equals 2d₊. -/
theorem centroid_is_twice_tail_part_at_surface_plasmon_frequency (Om dp : ℝ) (hOm : 0 < Om) (hdp : 0 < dp) (hne : Om ^ 2 - Om ^ 2 / 2 ≠ 0) :
    Om ^ 2 * dp / (Om ^ 2 - Om ^ 2 / 2) = 2 * dp := by
  field_simp
  ring

/-- For real ε > 0 and d > 0, the derivative of rₚ with respect to q at q = 0 is r₀d·2ε/(ε + 1). -/
theorem reflection_coefficient_slope_at_zero_wave_number (ep dd r0s : ℝ) (hep : 0 < ep) (hdd : 0 < dd) (hne : ep + 1 - (ep - 1) * 0 * dd ≠ 0)
    (er0s : r0s = (ep - 1) / (ep + 1)) :
    deriv (fun q ↦ (ep - 1) * (1 + q * dd) / (ep + 1 - (ep - 1) * q * dd)) 0 = r0s * dd * 2 * ep / (ep + 1) := by
  subst er0s
  have hder : HasDerivAt (fun q ↦ (ep - 1) * (1 + q * dd) / (ep + 1 - (ep - 1) * q * dd)) _ 0 :=
    ((((hasDerivAt_id' _).mul_const dd).const_add 1).const_mul (ep - 1)).fun_div ((((hasDerivAt_id' _).const_mul (ep - 1)).mul_const dd).const_sub (ep + 1)) (by positivity)
  rw [hder.deriv]
  grind

/-- For real ε > 0, the local reflection coefficient r₀ satisfies 1 + r₀ = 2ε/(ε + 1). -/
theorem one_plus_local_reflection_coefficient (ep r0s : ℝ) (hep : 0 < ep) (er0s : r0s = (ep - 1) / (ep + 1)) :
    1 + r0s = 2 * ep / (ep + 1) := by
  subst er0s
  field_simp
  ring

/-- With ε = 1 − Ω²/ω² and ω² ≠ Ω²/2, the local reflection coefficient (ε − 1)/(ε + 1) equals Ω²/(Ω² − 2ω²). -/
theorem local_reflection_coefficient_in_terms_of_frequency (Om w2 es : ℝ) (hOm : 0 < Om) (hw2 : 0 < w2) (hne : es + 1 ≠ 0)
    (hne1 : Om ^ 2 - 2 * w2 ≠ 0) (ees : es = 1 - Om ^ 2 / w2) :
    (es - 1) / (es + 1) = Om ^ 2 / (Om ^ 2 - 2 * w2) := by
  subst ees
  grind

end FeibelmanDParameterOfAJellium
